import Mathlib

/-!
# Interband optical conductivity of a spin-1 band node

At a spin-1 node in a crystal, three bands meet: two cones and a flat band between them. The Hamiltonian is ħv k·S, with the wave vector k measured from the node and the spin-1 matrices S. Light drives transitions between neighbouring bands, with rates from Fermi's golden rule for independent electrons. The lower cone is full and the upper cone is empty.

Here hb is the reduced Planck constant, vv the cone speed, es the elementary charge and w the angular frequency of the light. The energy separation of neighbouring bands is en, equal to hb·vv times the wave number, and f0 is the occupation of the flat band. The comparison is with a Weyl node, where two cones of speed vv meet, the lower one full and the upper one empty. Conductivity means the real interband part.
-/

open Real

namespace InterbandOpticalConductivityOfASpin

/-- The number of wave vectors per volume at which neighbouring bands are at most en apart, differentiated with respect to en, gives the density of band pairs, (en/hb)²/(2π²·hb·vv³). -/
theorem deriv_state_count_eq_pair_density (vv hb en : ℝ) (hvv : 0 < vv) (hhb : 0 < hb) (hen : 0 < en) :
    deriv (fun en ↦ 4 * π / 3 * (en / (hb * vv)) ^ 3 / (2 * π) ^ 3) en = (en / hb) ^ 2 / (2 * π ^ 2 * hb * vv ^ 3) := by
  have hder : HasDerivAt (fun en ↦ 4 * π / 3 * (en / (hb * vv)) ^ 3 / (2 * π) ^ 3) _ en :=
    ((((hasDerivAt_id' _).div_const (hb * vv)).fun_pow 3).const_mul (4 * π / 3)).div_const ((2 * π) ^ 3)
  rw [hder.deriv]
  grind

/-- The transitions from the lower cone to the flat band and from the flat band to the upper cone together give the conductivity es²·w/(6π·hb·vv), whatever the positive occupation f0 of the flat band. -/
theorem spin_one_conductivity_independent_of_flat_band_occupation (es w vv hb f0 : ℝ) (hes : 0 < es) (hw : 0 < w) (hvv : 0 < vv) (hhb : 0 < hb)
    (hf0 : 0 < f0) :
    π * es ^ 2 * vv ^ 2 / w * w ^ 2 / (2 * π ^ 2 * hb * vv ^ 3) * (2 / 6 * (1 - f0) + 2 / 6 * f0) = es ^ 2 * w / (6 * π * hb * vv) := by
  field_simp
  ring

/-- At equal cone speed and equal light frequency, the conductivity es²·w/(6π·hb·vv) of the spin-1 node is four times the conductivity es²·w/(24π·hb·vv) of the Weyl node. -/
theorem spin_one_to_weyl_conductivity_ratio_eq_four (es w vv hb : ℝ) (hes : 0 < es) (hw : 0 < w) (hvv : 0 < vv) (hhb : 0 < hb) :
    es ^ 2 * w / (6 * π * hb * vv) / (es ^ 2 * w / (24 * π * hb * vv)) = 4 := by
  field_simp
  ring

end InterbandOpticalConductivityOfASpin
